import Mathlib

/-!
# Hopping and on-site repulsion of a triple quantum dot from its chiral exchange splitting

Three electrons occupy an equilateral triple quantum dot in a perpendicular magnetic field, described by a Hubbard model with one orbital per dot, hopping ts > 0 and on-site repulsion Us ≫ ts. The following third-order perturbation results are taken as premises. Among the three lowest levels with S_z = +1/2, two chiral levels lie on average 6 ts²/Us below the highest. They are split by (12√3 ts³/Us²)|sin φ|, where φ is 2π times the flux through the triangle in units of h/e.

The symbols gs and ds denote this mean spacing and the amplitude of this splitting, both as energies (Planck's constant times the measured frequencies). The hopping and repulsion inferred from them are tinv = gs²/(√3 ds) and Uinv = 2 gs³/ds². Derivatives are taken with respect to ds at fixed gs.
-/

open Real

namespace HoppingAndOnSiteRepulsionOf

/-- For positive ts and Us, the square of the mean spacing 6 ts²/Us, divided by √3 times the splitting amplitude 12√3 ts³/Us², equals the hopping ts. -/
theorem hopping_from_mean_spacing_and_chiral_amplitude (ts Us : ℝ) (hts : 0 < ts) (hUs : 0 < Us) :
    (6 * ts ^ 2 / Us) ^ 2 / (√3 * (12 * √3 * ts ^ 3 / Us ^ 2)) = ts := by
  field_simp
  rw [Real.sq_sqrt (by positivity)]
  ring

/-- For positive ts and Us, twice the cube of the mean spacing 6 ts²/Us, divided by the square of the splitting amplitude 12√3 ts³/Us², equals the on-site repulsion Us. -/
theorem repulsion_from_mean_spacing_and_chiral_amplitude (ts Us : ℝ) (hts : 0 < ts) (hUs : 0 < Us) :
    2 * (6 * ts ^ 2 / Us) ^ 3 / (12 * √3 * ts ^ 3 / Us ^ 2) ^ 2 = Us := by
  field_simp
  rw [Real.sq_sqrt (by positivity)]
  ring

/-- For positive gs and ds, the logarithmic derivative of the inferred hopping with respect to the splitting amplitude, at fixed mean spacing, is (ds/tinv) ∂tinv/∂ds = −1. -/
theorem inferred_hopping_log_derivative_in_amplitude_eq_neg_one (gs ds tinv : ℝ) (hgs : 0 < gs) (hds : 0 < ds) (etinv : tinv = gs ^ 2 / (√3 * ds)) :
    ds * deriv (fun ds ↦ gs ^ 2 / (√3 * ds)) ds / tinv = -1 := by
  subst etinv
  have hder : HasDerivAt (fun ds ↦ gs ^ 2 / (√3 * ds)) _ ds :=
    (hasDerivAt_const _ (gs ^ 2)).fun_div ((hasDerivAt_id' _).const_mul (√3)) (by positivity)
  rw [hder.deriv]
  field_simp
  ring

/-- For positive gs and ds, the logarithmic derivative of the inferred on-site repulsion with respect to the splitting amplitude, at fixed mean spacing, is (ds/Uinv) ∂Uinv/∂ds = −2. -/
theorem inferred_repulsion_log_derivative_in_amplitude_eq_neg_two (gs ds Uinv : ℝ) (hgs : 0 < gs) (hds : 0 < ds) (eUinv : Uinv = 2 * gs ^ 3 / ds ^ 2) :
    ds * deriv (fun ds ↦ 2 * gs ^ 3 / ds ^ 2) ds / Uinv = -2 := by
  subst eUinv
  have hder : HasDerivAt (fun ds ↦ 2 * gs ^ 3 / ds ^ 2) _ ds :=
    (hasDerivAt_const _ (2 * gs ^ 3)).fun_div ((hasDerivAt_id' _).fun_pow 2) (by positivity)
  rw [hder.deriv]
  field_simp
  ring

end HoppingAndOnSiteRepulsionOf
